import Mathlib

/-!
# Adding water to a solvent blend in the quadratic Scheffé mixture model

Solvents A, B and water are blended in fractions x₁, x₂, x₃ summing to 1. The fraction of residue removed from a wafer is modelled as

y = Y1·x₁ + Y2·x₂ + Y3·x₃ + B12·x₁x₂ + B13·x₁x₃ + B23·x₂x₃.

Y1, Y2, Y3 are the mean removals for pure A, B and water; Y12, Y13, Y23 are those for the 50:50 blends A+B, A+water and B+water. Fitting these six means gives Bij = 4Yij − 2Yi − 2Yj.

A fraction d > 0 of the 50:50 blend of A and B is replaced by water. The quantity change is y at ((1−d)/2, (1−d)/2, d) minus y at (1/2, 1/2, 0). The quantity W = d·Y3 + d(1−d)/2·(B13 + B23) is a wrong reading of this change: it counts only the terms containing water and ignores the displacement of A and B.
-/

open Real

namespace AddingWaterToASolventBlend

/-- The wrong reading W for the residue removed and the same reading for the residue left, with every mean Y replaced by 1 − Y, add up to the water fraction d rather than to zero. -/
theorem wrong_changes_of_removed_and_left_sum_to_water_fraction (Y1 Y2 Y3 Y13 Y23 d B13 B23 W : ℝ) (hd : 0 < d) (eB13 : B13 = 4 * Y13 - 2 * Y1 - 2 * Y3)
    (eB23 : B23 = 4 * Y23 - 2 * Y2 - 2 * Y3)
    (eW : W = d * Y3 + d * (1 - d) / 2 * (B13 + B23)) :
    W + (d * (1 - Y3) + d * (1 - d) / 2 * (4 * (1 - Y13) - 2 * (1 - Y1) - 2 * (1 - Y3) + (4 * (1 - Y23) - 2 * (1 - Y2) - 2 * (1 - Y3)))) = d := by
  subst eW eB23 eB13
  ring

/-- Replacing a fraction d of the 50:50 solvent blend by water changes the modelled removal by d times the difference between pure water and the average of the pure solvents, plus d(1−d)/2·(B13 + B23), minus d(2−d)/4·B12. -/
theorem removal_change_in_terms_of_coefficients (Y1 Y2 Y3 Y12 Y13 Y23 d B12 B13 B23 change : ℝ) (hd : 0 < d)
    (eB12 : B12 = 4 * Y12 - 2 * Y1 - 2 * Y2) (eB13 : B13 = 4 * Y13 - 2 * Y1 - 2 * Y3)
    (eB23 : B23 = 4 * Y23 - 2 * Y2 - 2 * Y3)
    (echange : change = Y1 * ((1 - d) / 2) + Y2 * ((1 - d) / 2) + Y3 * d + (4 * Y12 - 2 * Y1 - 2 * Y2) * ((1 - d) / 2) * ((1 - d) / 2) + (4 * Y13 - 2 * Y1 - 2 * Y3) * ((1 - d) / 2) * d + (4 * Y23 - 2 * Y2 - 2 * Y3) * ((1 - d) / 2) * d - (Y1 * (1 / 2) + Y2 * (1 / 2) + Y3 * 0 + (4 * Y12 - 2 * Y1 - 2 * Y2) * (1 / 2) * (1 / 2) + (4 * Y13 - 2 * Y1 - 2 * Y3) * (1 / 2) * 0 + (4 * Y23 - 2 * Y2 - 2 * Y3) * (1 / 2) * 0)) :
    change = d * (Y3 - (Y1 + Y2) / 2) + d * (1 - d) / 2 * (B13 + B23) - d * (2 - d) / 4 * B12 := by
  subst echange eB23 eB13 eB12
  ring

/-- The change in modelled removal is a linear combination of the six means, with weight −d(1−d)/2 for each of Y1 and Y2, −d(1−2d) for Y3, −d(2−d) for Y12, and 2d(1−d) for each of Y13 and Y23. -/
theorem removal_change_in_terms_of_means (Y1 Y2 Y3 Y12 Y13 Y23 d change : ℝ) (hd : 0 < d)
    (echange : change = Y1 * ((1 - d) / 2) + Y2 * ((1 - d) / 2) + Y3 * d + (4 * Y12 - 2 * Y1 - 2 * Y2) * ((1 - d) / 2) * ((1 - d) / 2) + (4 * Y13 - 2 * Y1 - 2 * Y3) * ((1 - d) / 2) * d + (4 * Y23 - 2 * Y2 - 2 * Y3) * ((1 - d) / 2) * d - (Y1 * (1 / 2) + Y2 * (1 / 2) + Y3 * 0 + (4 * Y12 - 2 * Y1 - 2 * Y2) * (1 / 2) * (1 / 2) + (4 * Y13 - 2 * Y1 - 2 * Y3) * (1 / 2) * 0 + (4 * Y23 - 2 * Y2 - 2 * Y3) * (1 / 2) * 0)) :
    change = (-d) * (1 - d) / 2 * (Y1 + Y2) - d * (1 - 2 * d) * Y3 - d * (2 - d) * Y12 + 2 * d * (1 - d) * (Y13 + Y23) := by
  subst echange
  ring

/-- The wrong reading W minus the change in modelled removal equals d(Y1 + Y2)/2 + d(2−d)/4·B12, the contribution lost with the displaced solvents. -/
theorem wrong_reading_minus_removal_change (Y1 Y2 Y3 Y12 Y13 Y23 d B12 B13 B23 W change : ℝ) (hd : 0 < d)
    (eB12 : B12 = 4 * Y12 - 2 * Y1 - 2 * Y2) (eB13 : B13 = 4 * Y13 - 2 * Y1 - 2 * Y3)
    (eB23 : B23 = 4 * Y23 - 2 * Y2 - 2 * Y3)
    (eW : W = d * Y3 + d * (1 - d) / 2 * (B13 + B23))
    (echange : change = Y1 * ((1 - d) / 2) + Y2 * ((1 - d) / 2) + Y3 * d + (4 * Y12 - 2 * Y1 - 2 * Y2) * ((1 - d) / 2) * ((1 - d) / 2) + (4 * Y13 - 2 * Y1 - 2 * Y3) * ((1 - d) / 2) * d + (4 * Y23 - 2 * Y2 - 2 * Y3) * ((1 - d) / 2) * d - (Y1 * (1 / 2) + Y2 * (1 / 2) + Y3 * 0 + (4 * Y12 - 2 * Y1 - 2 * Y2) * (1 / 2) * (1 / 2) + (4 * Y13 - 2 * Y1 - 2 * Y3) * (1 / 2) * 0 + (4 * Y23 - 2 * Y2 - 2 * Y3) * (1 / 2) * 0)) :
    W - change = d * (Y1 + Y2) / 2 + d * (2 - d) / 4 * B12 := by
  subst echange eW eB23 eB13 eB12
  ring

end AddingWaterToASolventBlend
